import Mathlib

/-!
# Boron supply to silicon: onset of a boron-rich layer under a flux ramp, and boron stored after onset

Boron diffuses into an initially undoped silicon half-space with constant diffusivity Dd and no surface loss. A boron-rich layer starts when the surface concentration reaches the solubility cs. Under a constant flux Ff, onset occurs at t₀ = π·Dd·cs²/(4·Ff²), with dose Q₀ = Ff·t₀.

In the first theorem, the flux rises linearly from zero to Ff, and t is the rise time. If onset falls within this ramp, the cube of the onset time is (9/4)·t₀·t².

In the second, the supply is Ff throughout. After onset, the layer holds the surface at cs and stores whatever does not dissolve. Here u = (time since the supply began)/t₀ − 1, and the surplus flux entering the layer is Ff·(2/π)·arctan √u.

These onset times and the surplus flux come from solving the diffusion equation and are taken as given.
-/

open Real

namespace BoronSupplyToSiliconOnsetOf

/-- Inserting t₀ = π·Dd·cs²/(4·Ff²) into (9/4)·t₀·t², the cube of the onset time for onset within a ramp of rise time t, gives 9π·Dd·cs²·t²/(16·Ff²). -/
theorem ramp_onset_time_cubed_in_terms_of_flux (t Dd Ff cs : ℝ) (ht : 0 < t) (hDd : 0 < Dd) (hFf : 0 < Ff) (hcs : 0 < cs) :
    9 / 4 * (π * Dd * cs ^ 2 / (4 * Ff ^ 2)) * t ^ 2 = 9 * π * Dd * cs ^ 2 * t ^ 2 / (16 * Ff ^ 2) := by
  ring

/-- For u > 0, the expression (2/π)·((1 + u)·arctan √u − √u) for the stored boron per unit area, in units of Q₀, has derivative (2/π)·arctan √u with respect to u. This is the surplus flux in units of Ff. -/
theorem deriv_scaled_stored_boron_eq_scaled_surplus_flux (u : ℝ) (hu : 0 < u) :
    deriv (fun u ↦ 2 / π * ((1 + u) * arctan (√u) - √u)) u = 2 / π * arctan (√u) := by
  have hder : HasDerivAt (fun u ↦ 2 / π * ((1 + u) * arctan (√u) - √u)) _ u :=
    ((((hasDerivAt_id' _).const_add 1).fun_mul ((hasDerivAt_id' _).sqrt (by positivity)).arctan).fun_sub ((hasDerivAt_id' _).sqrt (by positivity))).const_mul (2 / π)
  rw [hder.deriv]
  field_simp
  rw [Real.sq_sqrt (by positivity)]
  ring

end BoronSupplyToSiliconOnsetOf
